import Mathlib

/-!
# Redlich limiting law for the apparent molar volume: charge factor and slopes

A fully dissociated salt gives nup cations of charge number zp and num anions of charge number −zm per formula unit. The limiting law is taken as given: at small molality y, the apparent molar volume is V0 + S√y, with V0 its infinite-dilution value and S = A_V·w^(3/2), where w = (nup·zp² + num·zm²)/2.

At fixed temperature, A_V = −4·tau·∂Af/∂p, with tau = RT and p the pressure. Af = √(2π·N_A·ρ·l_B³)/3 is the Debye–Hückel parameter, with N_A Avogadro's constant, ρ the solvent density and l_B the Bjerrum length, inversely proportional to the permittivity ε. The solvent is modelled by ρ ∝ exp(c·p) and ε ∝ exp(d·p), so c is the isothermal compressibility and d = ∂ln ε/∂p, both constant. r0 is N_A·ρ·l_B³ at p = 0. All variables of the theorems are taken positive.
-/

open Real

namespace RedlichLimitingLawForTheApparent

/-- For an electroneutral salt, the number of ions per formula unit times the magnitudes of the two charge numbers equals the sum of the squared charge numbers over the formula unit, which is 2w. -/
theorem charge_factor_eq_sum_of_squared_charges (zp zm nup num : ℝ) (hzp : 0 < zp) (hzm : 0 < zm) (hnup : 0 < nup)
    (enum : num = nup * zp / zm) :
    (nup + num) * zp * zm = nup * zp ^ 2 + num * zm ^ 2 := by
  subst enum
  field_simp
  ring

/-- If the apparent molar volume is V0 + S√y, the partial molar volume, the derivative of y·(V0 + S√y) with respect to the molality y, is V0 + (3/2)·S√y. -/
theorem partial_molar_volume_slope_is_three_halves_apparent_slope (y V0 S : ℝ) (hy : 0 < y) (hV0 : 0 < V0) (hS : 0 < S) :
    deriv (fun y ↦ y * (V0 + S * √y)) y = V0 + 3 * S * √y / 2 := by
  have hder : HasDerivAt (fun y ↦ y * (V0 + S * √y)) _ y :=
    (hasDerivAt_id' _).fun_mul ((((hasDerivAt_id' _).sqrt (by positivity)).const_mul S).const_add V0)
  rw [hder.deriv]
  grind

/-- For a solvent whose density and permittivity grow exponentially with pressure at rates c and d, the slope parameter A_V = −4·tau·∂Af/∂p equals 2·Af·tau·(3d − c). -/
theorem limiting_slope_from_permittivity_and_compressibility (tau p c d r0 Af : ℝ) (htau : 0 < tau) (hp : 0 < p) (hc : 0 < c) (hd : 0 < d)
    (hr0 : 0 < r0) (eAf : Af = √(2 * π * r0 * exp (c * p) * exp ((-3) * d * p)) / 3) :
    (-4) * tau * deriv (fun p ↦ √(2 * π * r0 * exp (c * p) * exp ((-3) * d * p)) / 3) p = 2 * Af * tau * (3 * d - c) := by
  subst eAf
  have hder : HasDerivAt (fun p ↦ √(2 * π * r0 * exp (c * p) * exp ((-3) * d * p)) / 3) _ p :=
    (((((hasDerivAt_id' _).const_mul c).exp.const_mul (2 * π * r0)).fun_mul ((hasDerivAt_id' _).const_mul ((-3) * d)).exp).sqrt (by positivity)).div_const 3
  rw [hder.deriv]
  field_simp
  rw [Real.sq_sqrt (by positivity)]
  ring

end RedlichLimitingLawForTheApparent
